import Mathlib

/-!
# Periodic burst heating of a chip with temperature-dependent leakage

A chip and its cooler form one thermal node with resistance R to a fixed ambient and time constant τ. In each period t₂ the chip is heated for a time t₁ and then rests at zero power. At a rise θ above ambient the burst power is P + gθ, and gm = gR is the feedback strength.

Times are in units of τ: u = t₁/τ, v = t₂/τ, and s is the time since the start of a burst. Rises are in units of PR: thb is the rise at s, w the rise at the start of the burst, and r the permitted peak rise. F0 and w0 are the peak and valley rises of the periodic state at constant power (gm = 0).

To first order in gm, A is the relative increase of the peak per unit gm at fixed u, and B is the burst shortening, in units of τ, per unit gm that keeps the peak unchanged.
-/

open Real

namespace PeriodicBurstHeatingOfAChip

/-- During a burst with linear leakage feedback, the given temperature curve satisfies the scaled heat balance: its time derivative equals 1 − (1 − gm)·thb. -/
theorem burst_temperature_satisfies_heat_balance (s w gm thb : ℝ) (hs : 0 < s) (hw : 0 < w) (hgm : 0 < gm) (hne : 1 - gm ≠ 0)
    (ethb : thb = (1 - exp ((-(1 - gm)) * s)) / (1 - gm) + w * exp ((-(1 - gm)) * s)) :
    deriv (fun s ↦ (1 - exp ((-(1 - gm)) * s)) / (1 - gm) + w * exp ((-(1 - gm)) * s)) s = 1 - (1 - gm) * thb := by
  subst ethb
  have hder : HasDerivAt (fun s ↦ (1 - exp ((-(1 - gm)) * s)) / (1 - gm) + w * exp ((-(1 - gm)) * s)) _ s :=
    ((((hasDerivAt_id' _).const_mul (-(1 - gm))).exp.const_sub 1).div_const (1 - gm)).fun_add (((hasDerivAt_id' _).const_mul (-(1 - gm))).exp.const_mul w)
  rw [hder.deriv]
  field_simp
  ring

/-- At constant burst power, the peak rise multiplied by the decay factor of the rest, exp(−(v − u)), equals the valley rise. -/
theorem constant_power_peak_decays_to_valley (u v F0 w0 : ℝ) (hu : 0 < u) (hv : 0 < v) (hne : 1 - exp (-v) ≠ 0) (hne1 : exp v - 1 ≠ 0)
    (eF0 : F0 = (1 - exp (-u)) / (1 - exp (-v))) (ew0 : w0 = (exp u - 1) / (exp v - 1)) :
    F0 * exp (u - v) = w0 := by
  subst ew0 eF0
  simp only [Real.exp_add, Real.exp_sub, Real.exp_neg]
  field_simp

/-- The first-order relative peak increase A, multiplied by exp(u) − 1, equals the first-order burst shortening B. -/
theorem burst_shortening_from_relative_peak_increase (u v A B : ℝ) (hu : 0 < u) (hv : 0 < v) (hne : exp u - 1 ≠ 0) (hne1 : exp v - 1 ≠ 0)
    (eA : A = 1 - u / (exp u - 1) + u / (exp v - 1))
    (eB : B = exp u - 1 - u + u * (exp u - 1) / (exp v - 1)) :
    A * (exp u - 1) = B := by
  subst eB eA
  field_simp

/-- Inserting the duty fraction d = r/(1 + gm·r) into the short-period formula d/(1 − gm·d) for the scaled rise gives the permitted value r. -/
theorem short_period_duty_fraction_gives_permitted_rise (gm r : ℝ) (hgm : 0 < gm) (hr : 0 < r) (hne : 1 - gm * (r / (1 + gm * r)) ≠ 0) :
    r / (1 + gm * r) / (1 - gm * (r / (1 + gm * r))) = r := by
  field_simp
  ring

/-- The derivative of the short-period duty fraction r/(1 + gm·r) with respect to the feedback strength gm, taken at gm = 0, is −r². -/
theorem duty_fraction_deriv_at_zero_feedback (r : ℝ) (hr : 0 < r) (hne : 1 + 0 * r ≠ 0) :
    deriv (fun gm ↦ r / (1 + gm * r)) 0 = -r ^ 2 := by
  have hder : HasDerivAt (fun gm ↦ r / (1 + gm * r)) _ 0 :=
    (hasDerivAt_const _ r).fun_div (((hasDerivAt_id' _).mul_const r).const_add 1) (by positivity)
  rw [hder.deriv]
  ring

end PeriodicBurstHeatingOfAChip
